import Mathlib

/-!
# Vacancy-mediated interdiffusion in n-type Si/SiGe

Silicon and germanium interdiffuse in a donor-doped Si/SiGe stack through neutral, singly negative and doubly negative vacancies. The vacancies are dilute and in equilibrium, and each charge state contributes to the diffusivities in proportion to its concentration.

x is the germanium fraction, DG and DS are the diffusivities of germanium and silicon relative to the lattice, and G is the density of lattice sites times the derivative of x with respect to the growth coordinate. r = n/nᵢ is the electron density divided by its value in the undoped alloy. b and g are the contributions of singly and doubly negative vacancies to the interdiffusion coefficient, each divided by that of neutral vacancies, all in undoped material. Qr is the interdiffusion coefficient of the doped alloy divided by that of the undoped alloy at the same temperature, composition and stress.
-/

open Real

namespace VacancyMediatedInterdiffusionInNType

/-- Combining the lattice-frame fluxes −DG·G of germanium and DS·G of silicon with weights 1 − x and −x gives a germanium flux of −D·G. Its interdiffusion coefficient is D = (1 − x)·DG + x·DS. -/
theorem germanium_flux_in_zero_net_flux_frame (x DG DS G : ℝ) (hx : 0 < x) (hDG : 0 < DG) (hDS : 0 < DS) (hG : 0 < G) :
    (1 - x) * ((-DG) * G) - x * (DS * G) = (-((1 - x) * DG + x * DS)) * G := by
  ring

/-- For the doping dependence 1 + b·r + g·r² of the interdiffusion coefficient, the logarithmic slope with respect to r is (b·r + 2g·r²)/(1 + b·r + g·r²). -/
theorem local_exponent_of_interdiffusion (b g r : ℝ) (hb : 0 < b) (hg : 0 < g) (hr : 0 < r) :
    r * deriv (fun r ↦ log (1 + b * r + g * r ^ 2)) r = (b * r + 2 * g * r ^ 2) / (1 + b * r + g * r ^ 2) := by
  have hder : HasDerivAt (fun r ↦ log (1 + b * r + g * r ^ 2)) _ r :=
    ((((hasDerivAt_id' _).const_mul b).const_add 1).fun_add (((hasDerivAt_id' _).fun_pow 2).const_mul g)).log (by positivity)
  rw [hder.deriv]
  ring

/-- If Qr = (1 + b·r + g·r²)/(1 + b + g) and r ≠ 1, then (Qr − 1)/(r − 1) is a linear expression in r + 1, with intercept b/(1 + b + g) and slope g/(1 + b + g). -/
theorem reduced_enhancement_linear_in_r_add_one (b g r Qr : ℝ) (hb : 0 < b) (hg : 0 < g) (hr : 0 < r) (hne : r - 1 ≠ 0)
    (eQr : Qr = (1 + b * r + g * r ^ 2) / (1 + b + g)) :
    (Qr - 1) / (r - 1) = (b + g * (r + 1)) / (1 + b + g) := by
  subst eQr
  field_simp
  ring

end VacancyMediatedInterdiffusionInNType
